import Mathlib

/-!
# Wiener bounds of a porous dielectric: slopes of the series permittivity and the gap between the bounds

A porous dielectric fills the space between two plates. The field is static, there is no free charge between the plates, and both phases are linear, isotropic and uniform. Here x is the porosity (pore volume fraction), 1 − x the skeleton fraction, w the relative permittivity of the pores and y that of the skeleton. Empty pores have w = 1.

The Wiener bounds on the effective permittivity are taken as given. Layers normal to the field (series film) have L = 1/(x/w + (1 − x)/y), and layers parallel to it have U = x·w + (1 − x)·y. In the series film, the pores take the share x·L/w of the voltage and the skeleton the share (1 − x)·L/y. The theorems assume positive x, y, w and nonzero denominators. Each derivative holds the other variables fixed.
-/

open Real

namespace WienerBoundsOfAPorousDielectric

/-- The derivative of the series permittivity L with respect to the pore permittivity w equals the square of the pores' voltage share x·L/w, divided by the porosity x. -/
theorem series_permittivity_deriv_pore_permittivity (x y w : ℝ) (hx : 0 < x) (hy : 0 < y) (hw : 0 < w) (hne : x / w + (1 - x) / y ≠ 0)
    (hne1 : w * (x / w + (1 - x) / y) ≠ 0) :
    deriv (fun w ↦ 1 / (x / w + (1 - x) / y)) w = (x / (w * (x / w + (1 - x) / y))) ^ 2 / x := by
  have hder : HasDerivAt (fun w ↦ 1 / (x / w + (1 - x) / y)) _ w :=
    (hasDerivAt_const _ 1).fun_div (((hasDerivAt_const _ x).fun_div (hasDerivAt_id' _) (by positivity)).add_const ((1 - x) / y)) hne
  rw [hder.deriv]
  field_simp
  ring

/-- The derivative of the series permittivity L with respect to the skeleton permittivity y equals the square of the skeleton's voltage share (1 − x)·L/y, divided by the skeleton fraction 1 − x. -/
theorem series_permittivity_deriv_skeleton_permittivity (x y w : ℝ) (hx : 0 < x) (hy : 0 < y) (hw : 0 < w) (hne : x / w + (1 - x) / y ≠ 0)
    (hne1 : 1 - x ≠ 0) (hne2 : y * (x / w + (1 - x) / y) ≠ 0) :
    deriv (fun y ↦ 1 / (x / w + (1 - x) / y)) y = ((1 - x) / (y * (x / w + (1 - x) / y))) ^ 2 / (1 - x) := by
  have hder : HasDerivAt (fun y ↦ 1 / (x / w + (1 - x) / y)) _ y :=
    (hasDerivAt_const _ 1).fun_div (((hasDerivAt_const _ (1 - x)).fun_div (hasDerivAt_id' _) (by positivity)).const_add (x / w)) hne
  rw [hder.deriv]
  field_simp
  ring

/-- For empty pores, the derivative of the series permittivity L with respect to the porosity x equals −(y − 1)·L²/y. -/
theorem series_permittivity_deriv_porosity_empty_pores (x y : ℝ) (hx : 0 < x) (hy : 0 < y) (hne : x + (1 - x) / y ≠ 0)
    (hne1 : (x + (1 - x) / y) ^ 2 ≠ 0) :
    deriv (fun x ↦ 1 / (x + (1 - x) / y)) x = (-(y - 1)) / y / (x + (1 - x) / y) ^ 2 := by
  have hder : HasDerivAt (fun x ↦ 1 / (x + (1 - x) / y)) _ x :=
    (hasDerivAt_const _ 1).fun_div ((hasDerivAt_id' _).fun_add (((hasDerivAt_id' _).const_sub 1).div_const y)) hne
  rw [hder.deriv]
  field_simp
  ring

/-- For empty pores, the difference U − L between the parallel and series permittivities equals x·(1 − x)·(y − 1)²/(1 + x·(y − 1)). -/
theorem parallel_minus_series_permittivity_empty_pores (x y : ℝ) (hx : 0 < x) (hy : 0 < y) (hne : x + (1 - x) / y ≠ 0)
    (hne1 : 1 + x * (y - 1) ≠ 0) :
    x + (1 - x) * y - 1 / (x + (1 - x) / y) = x * (1 - x) * (y - 1) ^ 2 / (1 + x * (y - 1)) := by
  grind

end WienerBoundsOfAPorousDielectric
